import Mathlib

/-!
# Speckle correlation and relaxation rate of a linearly growing surface

A surface of height h grows at the local rate v + nu ∇²h − kap ∇⁴h + η, with constant mean velocity v and Gaussian white noise η of zero mean. Here nu > 0 is the surface-tension coefficient and kap > 0 the surface-diffusion coefficient. A height mode whose in-plane wave vector has magnitude q > 0 relaxes at the rate nu q² + kap q⁴; where this rate is held fixed, it is written G. The surface is in its stationary state and weakly rough, and it alone scatters, so that to leading order the diffuse intensity of a mode is proportional to the squared modulus of its height amplitude. The time lag between two intensity readings is t. The intensity correlation of a single mode is normalised by the squared mean intensity.
-/

open Real

namespace SpeckleCorrelationAndRelaxationRateOf

/-- The contribution 2 exp(−2Gt) from the initial height amplitude and the contribution 1 − exp(−2Gt) from the later noise add up to 1 + exp(−2Gt), the normalised intensity correlation of a single mode. -/
theorem single_mode_intensity_correlation_sum (G t : ℝ) (hG : 0 < G) (ht : 0 < t) :
    2 * exp ((-2) * G * t) + (1 - exp ((-2) * G * t)) = 1 + exp ((-2) * G * t) := by
  ring

/-- The local scaling exponent of the relaxation rate nu q² + kap q⁴, which is q times the q-derivative of its logarithm, equals 2 + 2q²/(q² + nu/kap). -/
theorem local_scaling_exponent_of_relaxation_rate (nu kap q : ℝ) (hnu : 0 < nu) (hkap : 0 < kap) (hq : 0 < q) :
    q * deriv (fun q ↦ log (nu * q ^ 2 + kap * q ^ 4)) q = 2 + 2 * q ^ 2 / (q ^ 2 + nu / kap) := by
  have hder : HasDerivAt (fun q ↦ log (nu * q ^ 2 + kap * q ^ 4)) _ q :=
    ((((hasDerivAt_id' _).fun_pow 2).const_mul nu).fun_add (((hasDerivAt_id' _).fun_pow 4).const_mul kap)).log (by positivity)
  rw [hder.deriv]
  field_simp
  ring

end SpeckleCorrelationAndRelaxationRateOf
